import Mathlib

/-!
# Steps toward the March–Young kinetic energy bound in one dimension

Independent spinless fermions on a ring have density n(x). The March–Young bound uses equidensity orbitals √(n/N)·exp(2πi·k·y(x)), where N is the particle number and y(x) the fraction of particles between 0 and x. The labels k enter the kinetic energy only through Σk².

In the first theorem the circumference is 1, x is position, Ns is the particle number, and nt is an example density at x with relative modulation amplitude a/2. In the second, k0, k1, k2, k3 are four orbital labels.

The third concerns three fermions of mass m on a ring of circumference L. Plane wave p has kinetic energy p² in units of 2π²ħ²/(mL²). The occupations are fa for p = 0, fb and fc for p = ±1, fd for |p| = 2, and fe for |p| = 3. Filling p = 0, ±1 gives energy 2.
-/

open Real

namespace StepsTowardTheMarchYoungKinetic

/-- For the density nt = Ns·(1 + (a/2)·cos 2πx), with x, a and Ns positive, the cumulative coordinate x + a·sin(2πx)/(4π) has derivative nt/Ns with respect to x. -/
theorem cumulative_coordinate_deriv_eq_density_per_particle (x a Ns nt : ℝ) (hx : 0 < x) (ha : 0 < a) (hNs : 0 < Ns)
    (ent : nt = Ns * (1 + a * cos (2 * π * x) / 2)) :
    deriv (fun x ↦ x + a * sin (2 * π * x) / (4 * π)) x = nt / Ns := by
  subst ent
  have hder : HasDerivAt (fun x ↦ x + a * sin (2 * π * x) / (4 * π)) _ x :=
    (hasDerivAt_id' _).fun_add ((((hasDerivAt_id' _).const_mul (2 * π)).sin.const_mul a).div_const (4 * π))
  rw [hder.deriv]
  field_simp
  ring

/-- The sum of the squares of four labels equals four times the square of their mean plus one quarter of the sum of their squared differences over all six pairs. -/
theorem sum_sq_four_labels_eq_mean_term_add_pair_differences (k0 k1 k2 k3 : ℝ) :
    k0 ^ 2 + k1 ^ 2 + k2 ^ 2 + k3 ^ 2 = 4 * ((k0 + k1 + k2 + k3) / 4) ^ 2 + ((k1 - k0) ^ 2 + (k2 - k0) ^ 2 + (k3 - k0) ^ 2 + (k2 - k1) ^ 2 + (k3 - k1) ^ 2 + (k3 - k2) ^ 2) / 4 := by
  ring

/-- If the five occupations add up to 3, with fa, fb, fc and fd positive, the kinetic energy minus the energy 2 of the filled levels p = 0, ±1 equals (1 − fa) + 3·fd + 8·fe. The vacancy at p = 0 and the occupations at |p| = 2 and |p| = 3 are each weighted by their distance in energy from the level |p| = 1. -/
theorem three_fermion_excess_kinetic_energy_in_occupations (fa fb fc fd fe : ℝ) (hfa : 0 < fa) (hfb : 0 < fb) (hfc : 0 < fc) (hfd : 0 < fd)
    (efe : fe = 3 - fa - fb - fc - fd) :
    fb + fc + 4 * fd + 9 * fe - 2 = (1 - 0) * (1 - fa) + (4 - 1) * fd + (9 - 1) * fe := by
  subst efe
  ring

end StepsTowardTheMarchYoungKinetic
